import Mathlib

/-!
# Field of a periodic potential at a grounded plane

Two infinite parallel planes are separated by a homogeneous, isotropic, linear dielectric without free charge. The lower plane carries an electrostatic potential that varies as a cosine along one direction, and the upper plane is grounded. H is the distance between the planes, x the position along the direction of variation, and k = 2π/P the wavenumber, where P is the period of the potential. The height z is measured upward from the lower plane. The potential between the planes, divided by its amplitude on the lower plane, is cos(k·x)·sinh(k·(H − z))/sinh(k·H). The quantities x, k and H are taken as positive.
-/

open Real

namespace FieldOfAPeriodicPotentialAt

/-- At z = 0, the potential between the planes, divided by its amplitude on the lower plane, equals cos(k·x). -/
theorem potential_at_lower_plane (x k H : ℝ) (hx : 0 < x) (hk : 0 < k) (hH : 0 < H) :
    cos (k * x) * sinh (k * (H - 0)) / sinh (k * H) = cos (k * x) := by
  field_simp
  ring

/-- At the grounded plane z = H, the negative derivative of the scaled potential with respect to z is k·cos(k·x)/sinh(k·H). This is the normal electric field there, divided by the potential amplitude on the lower plane. -/
theorem normal_field_at_grounded_plane (x k H : ℝ) (hx : 0 < x) (hk : 0 < k) (hH : 0 < H) :
    -deriv (fun z ↦ cos (k * x) * sinh (k * (H - z)) / sinh (k * H)) H = k * cos (k * x) / sinh (k * H) := by
  have hder : HasDerivAt (fun z ↦ cos (k * x) * sinh (k * (H - z)) / sinh (k * H)) _ H :=
    ((((hasDerivAt_id' _).const_sub H).const_mul k).sinh.const_mul (cos (k * x))).div_const (sinh (k * H))
  rw [hder.deriv]
  simp
  ring

end FieldOfAPeriodicPotentialAt
